import Mathlib

/-!
# Energy density and susceptibility cusp of an antipolar dielectric

A homogeneous dielectric has two sublattices with polarisations P₁ = p + q and P₂ = p − q along one axis, each taken per total volume. Thus p is half the total polarisation and q is half the difference P₁ − P₂. In a macroscopic field f along this axis, the energy density Fpq is a(P₁² + P₂²)/2 + b(P₁⁴ + P₂⁴)/4 + gP₁P₂ − f(P₁ + P₂). Here a is the control parameter, b > 0 the quartic coefficient and g > 0 the coupling between the sublattices.

The uniform susceptibility is the derivative of P₁ + P₂ with respect to f at f = 0. It is 1/(2g − a) in the antipolar phase (a < g) and 2/(a + g) in the nonpolar phase (a ≥ g).
-/

open Real

namespace EnergyDensityAndSusceptibilityCuspOf

/-- Written in terms of the mean polarisation p and the staggered polarisation q, the energy density has the quadratic coefficients a + g for p and a − g for q. The quartic part couples p and q, while the field term contains only p. -/
theorem energy_density_in_mean_and_staggered_polarisation (a b g p q f Fpq : ℝ) (ha : 0 < a) (hb : 0 < b) (hg : 0 < g) (hp : 0 < p) (hq : 0 < q)
    (hf : 0 < f)
    (eFpq : Fpq = a * ((p + q) ^ 2 + (p - q) ^ 2) / 2 + b * ((p + q) ^ 4 + (p - q) ^ 4) / 4 + g * (p + q) * (p - q) - 2 * f * p) :
    Fpq = (a + g) * p ^ 2 + (a - g) * q ^ 2 + b * (p ^ 4 + 6 * p ^ 2 * q ^ 2 + q ^ 4) / 2 - 2 * f * p := by
  subst eFpq
  ring

/-- At zero field, the energy density equals a quadratic polynomial in p² + q² plus the two terms 2gp² and 2bp²q². -/
theorem zero_field_energy_density_in_sum_of_squares (a b g p q : ℝ) (ha : 0 < a) (hb : 0 < b) (hg : 0 < g) (hp : 0 < p) (hq : 0 < q) :
    a * ((p + q) ^ 2 + (p - q) ^ 2) / 2 + b * ((p + q) ^ 4 + (p - q) ^ 4) / 4 + g * (p + q) * (p - q) - 2 * 0 * p = (a - g) * (p ^ 2 + q ^ 2) + b * (p ^ 2 + q ^ 2) ^ 2 / 2 + 2 * g * p ^ 2 + 2 * b * p ^ 2 * q ^ 2 := by
  ring

/-- The antipolar expression for the susceptibility, 1/(2g − a), has the derivative 1/g² with respect to a at the phase boundary a = g. -/
theorem antipolar_susceptibility_slope_at_boundary (g : ℝ) (hg : 0 < g) (hne : 2 * g - g ≠ 0) :
    deriv (fun a ↦ 1 / (2 * g - a)) g = 1 / g ^ 2 := by
  have hder : HasDerivAt (fun a ↦ 1 / (2 * g - a)) _ g :=
    (hasDerivAt_const _ 1).fun_div ((hasDerivAt_id' _).const_sub (2 * g)) (by positivity)
  rw [hder.deriv]
  ring

/-- The nonpolar expression for the susceptibility, 2/(a + g), has the derivative −1/(2g²) with respect to a at the phase boundary a = g. -/
theorem nonpolar_susceptibility_slope_at_boundary (g : ℝ) (hg : 0 < g) :
    deriv (fun a ↦ 2 / (a + g)) g = (-1) / (2 * g ^ 2) := by
  have hder : HasDerivAt (fun a ↦ 2 / (a + g)) _ g :=
    (hasDerivAt_const _ 2).fun_div ((hasDerivAt_id' _).add_const g) (by positivity)
  rw [hder.deriv]
  ring

end EnergyDensityAndSusceptibilityCuspOf
